import Mathlib

/-!
# Photon output and linewidth of a superradiant Raman laser at large atom number

N identical atoms, each with two Rb ground hyperfine levels, couple with equal strength g to a cavity whose photon number decays at rate κ. Eliminating the fast cavity field gives the collective decay rate Γc = 4g²/κ. Each atom is repumped at rate w. The variable x = w/(NΓc) is the scaled repump rate, held fixed as N → ∞, with individual decay negligible against NΓc.

The following results are taken as given. With third cumulants dropped and ⟨σ₁ᶻσ₂ᶻ⟩ factored, the steady state for 0 < x < 1 has inversion z = ⟨σ₁ᶻ⟩ = x and pair correlation c = ⟨σ₁⁺σ₂⁻⟩ = x(1 − x)/2. To leading order, the photon output rate is N²Γc·x(1 − x)/2. In this closure, the spectrum's full width at half maximum, in angular frequency, is Γc[z(1 + z)/(2c) − z] = Γc[(1 + x)/(1 − x) − x].
-/

open Real

namespace PhotonOutputAndLinewidthOfA

/-- For x > 0, the expression x(1 − x)/2, which for x < 1 is the leading-order photon output rate in units of N²Γc, equals 1/8 − (x − 1/2)²/2. -/
theorem scaled_output_rate_completed_square (x : ℝ) (hx : 0 < x) :
    x * (1 - x) / 2 = 1 / 8 - (x - 1 / 2) ^ 2 / 2 := by
  ring

/-- For x > 0 and x ≠ 1, the expression (1 + x)/(1 − x) − x, which for x < 1 is the closure's large-N linewidth in units of Γc, equals (1 + x²)/(1 − x). -/
theorem scaled_closure_linewidth_as_single_fraction (x : ℝ) (hx : 0 < x) (hne : 1 - x ≠ 0) :
    (1 + x) / (1 - x) - x = (1 + x ^ 2) / (1 - x) := by
  field_simp
  ring

end PhotonOutputAndLinewidthOfA
